import Mathlib

/-!
# Potential drop across zinc-blende layers in wurtzite GaN

A wurtzite GaN wire contains regularly spaced stacking faults, modelled as thin zinc-blende layers perpendicular to the polar axis. Each period consists of one zinc-blende layer of nn bilayers and one wurtzite spacer of ww bilayers; NN is the total number of bilayers per period, nn + ww. Both phases have the same bilayer thickness d and the same permittivity ε, and their zero-field polarisations differ by P. There is no free charge, and the net voltage over a period is zero. The potential-energy drop of one elementary charge e across the zinc-blende layer is then U = U₁ · nn · ww / (nn + ww), where U₁ = e|P|d/ε is the drop per bilayer in an isolated layer. The theorems give changes of U in units of U₁.
-/

open Real

namespace PotentialDropAcrossZincBlendeLayers

/-- When the zinc-blende layer gains one bilayer and the wurtzite spacer keeps its ww bilayers, the potential-energy drop across the zinc-blende layer rises by ww² / ((nn + ww)(nn + ww + 1)), in units of U₁. -/
theorem drop_change_for_added_bilayer_at_fixed_spacer (nn ww : ℝ) (hnn : 0 < nn) (hww : 0 < ww) :
    (nn + 1) * ww / (nn + 1 + ww) - nn * ww / (nn + ww) = ww ^ 2 / ((nn + ww) * (nn + ww + 1)) := by
  field_simp
  ring

/-- When one wurtzite bilayer per period is converted to zinc blende and the period keeps its NN bilayers, the potential-energy drop across the zinc-blende layer changes by (NN − 2 nn − 1) / NN, in units of U₁. -/
theorem drop_change_for_converted_bilayer_at_fixed_period (nn NN : ℝ) (hnn : 0 < nn) (hNN : 0 < NN) :
    (nn + 1) * (NN - nn - 1) / NN - nn * (NN - nn) / NN = (NN - 2 * nn - 1) / NN := by
  ring

end PotentialDropAcrossZincBlendeLayers
